import Mathlib

/-!
# Free-energy gap of a nickel silicide between its two neighbours

A nickel silicide with atomic fraction of silicon x lies between two neighbouring silicides with the fractions x1 and x2, where x1 < x < x2. Each has one fixed composition. Their Gibbs free energies of formation per atom are g for the intermediate compound and g1 and g2 for the neighbours. The premise echord defines chord as the height at x of the straight line through (x1, g1) and (x2, g2), which is the free energy per atom of a mixture of the neighbours with overall silicon fraction x. Interface and strain energies are neglected. The gap is chord − g. The numbers a and b are the constant and the slope in a shift of the free energy per atom by a + b·(silicon fraction). The remaining premises state that the denominators are nonzero. In the example, the neighbours are Ni₂Si (1/3) and NiSi₂ (2/3), and the compound is NiSi (1/2).
-/

open Real

namespace FreeEnergyGapOfANickel

/-- Adding a term a + b·(silicon fraction) to the free energy per atom of all three phases leaves the gap between the chord and the compound unchanged. -/
theorem gap_unchanged_by_linear_shift_of_free_energies (x x1 x2 g g1 g2 a b chord : ℝ) (hne : x2 - x1 ≠ 0)
    (echord : chord = ((x2 - x) * g1 + (x - x1) * g2) / (x2 - x1)) :
    ((x2 - x) * (g1 + a + b * x1) + (x - x1) * (g2 + a + b * x2)) / (x2 - x1) - (g + a + b * x) = chord - g := by
  subst echord
  field_simp
  ring

/-- The slope of the free-energy line from the compound to the neighbour at x2, minus the slope of the line from the neighbour at x1 to the compound, equals the gap times (x2 − x1)/((x − x1)(x2 − x)). -/
theorem slope_difference_eq_gap_times_composition_factor (x x1 x2 g g1 g2 chord : ℝ) (hne : x2 - x1 ≠ 0) (hne1 : x2 - x ≠ 0) (hne2 : x - x1 ≠ 0)
    (hne3 : (x - x1) * (x2 - x) ≠ 0)
    (echord : chord = ((x2 - x) * g1 + (x - x1) * g2) / (x2 - x1)) :
    (g2 - g) / (x2 - x) - (g - g1) / (x - x1) = (chord - g) * (x2 - x1) / ((x - x1) * (x2 - x)) := by
  subst echord
  field_simp
  ring

/-- The mean free energy per formula unit of Ni₂Si and NiSi₂ (three atoms each), minus that of NiSi (two atoms), equals three times the gap per atom plus the free energy per atom of NiSi. -/
theorem formula_unit_difference_eq_three_gap_add_g (g g1 g2 : ℝ) :
    (3 * g1 + 3 * g2) / 2 - 2 * g = 3 * ((g1 + g2) / 2 - g) + g := by
  ring

end FreeEnergyGapOfANickel
